import Mathlib

/-!
# Errors of force-constant estimates in a jellium metal

A longitudinal ion displacement wave in jellium is screened by electrons in the random-phase approximation. The independent-electron response is P at the target frequency and temperature, and P₀ in a static reference at another temperature. Here both are real and negative, as in static response.

The variables are positive: va = v is the Coulomb kernel, pa = −P, pb = −P₀, and Va = |V| is the magnitude of the bare electron–ion vertex V. The bare force constant is B = V²/v. The dielectric functions are κ = 1 + va·pa and κ₀ = 1 + va·pb, with relative difference η = κ/κ₀ − 1. The screened vertices are W = V/κ and W₀ = V/κ₀. Linear response gives the self-consistent force constant C = B + VPW and the reference value C₀ = B + VP₀W₀. Hypothesis hne states C ≠ 0.
-/

open Real

namespace ErrorsOfForceConstantEstimatesIn

/-- The self-consistent force constant C = B + VPW equals the bare force constant divided by the dielectric function, B/κ. -/
theorem force_constant_eq_bare_div_dielectric_function (va pa Va : ℝ) (hva : 0 < va) (hpa : 0 < pa) (hVa : 0 < Va) :
    Va ^ 2 / va - Va ^ 2 * pa / (1 + va * pa) = Va ^ 2 / va / (1 + va * pa) := by
  field_simp
  ring

/-- The estimate B + VPW₀, with one bare vertex and one screened reference vertex, has the relative error −(κ − 1)η with respect to C, where κ − 1 = va·pa. -/
theorem bare_screened_relative_error (va pa pb Va : ℝ) (hva : 0 < va) (hpa : 0 < pa) (hpb : 0 < pb) (hVa : 0 < Va)
    (hne : Va ^ 2 / va - Va ^ 2 * pa / (1 + va * pa) ≠ 0) :
    (Va ^ 2 / va - Va ^ 2 * pa / (1 + va * pb)) / (Va ^ 2 / va - Va ^ 2 * pa / (1 + va * pa)) - 1 = (-va) * pa * ((1 + va * pa) / (1 + va * pb) - 1) := by
  field_simp
  ring

/-- The estimate C₀ + W₀²(P − P₀), with two screened reference vertices, has the relative error −η² with respect to C. -/
theorem screened_screened_relative_error_eq_neg_eta_sq (va pa pb Va : ℝ) (hva : 0 < va) (hpa : 0 < pa) (hpb : 0 < pb) (hVa : 0 < Va)
    (hne : Va ^ 2 / va - Va ^ 2 * pa / (1 + va * pa) ≠ 0) :
    (Va ^ 2 / va - Va ^ 2 * pb / (1 + va * pb) + (Va / (1 + va * pb)) ^ 2 * (pb - pa)) / (Va ^ 2 / va - Va ^ 2 * pa / (1 + va * pa)) - 1 = -((1 + va * pa) / (1 + va * pb) - 1) ^ 2 := by
  field_simp
  ring

end ErrorsOfForceConstantEstimatesIn
